import Mathlib

/-!
# The Treanor distribution of Morse oscillators: position and depth of the population minimum

Diatomic Morse oscillators exchange single vibrational quanta in collisions. Translation is Maxwellian at temperature T, and other relaxation is neglected. The stationary Treanor populations, ln(N_z/N₀) = −aa·z + bb·z(z − 1), are taken as given. Level numbers x, y, z are treated as positive reals. The harmonic quantum is ep = ħωₑ and the anharmonicity is ch = ħωₑxₑ. Ez is the energy of level z above level 0, and E₁ = ep − 2·ch. With Boltzmann's constant k, th = kT and th1 = kT₁, where N₁/N₀ = exp(−E₁/kT₁) defines the vibrational temperature T₁. Further, aa = E₁/th1 and bb = ch/th. Both lnR and Lsym denote ln(N_z/N₀), a parabola in z. Both vst and vsym denote the position of its minimum, and Dst is its depth below the value at z = 0.
-/

open Real

namespace TheTreanorDistributionOfMorseOscillators

/-- The Morse energy ep·(z + ½) − ch·(z + ½)², less the zero-point energy ep/2 − ch/4, equals z·E₁ − ch·z(z − 1). -/
theorem morse_energy_above_ground_level (z ep ch Ez : ℝ) (hz : 0 < z) (hep : 0 < ep) (hch : 0 < ch)
    (eEz : Ez = z * (ep - 2 * ch) - ch * z * (z - 1)) :
    ep * (z + 1 / 2) - ch * (z + 1 / 2) ^ 2 - (ep / 2 - ch / 4) = Ez := by
  subst eEz
  ring

/-- The spacing between the Morse levels x + 1 and x is E₁ − 2·ch·x. -/
theorem morse_level_spacing (x ep ch : ℝ) (hx : 0 < x) (hep : 0 < ep) (hch : 0 < ch) :
    (x + 1) * (ep - 2 * ch) - ch * (x + 1) * (x + 1 - 1) - (x * (ep - 2 * ch) - ch * x * (x - 1)) = ep - 2 * ch - 2 * ch * x := by
  ring

/-- In the exchange (x) + (y + 1) → (x + 1) + (y), the initial vibrational energy minus the final one is 2·ch·(x − y). -/
theorem energy_released_in_quantum_exchange (x y ep ch : ℝ) (hx : 0 < x) (hy : 0 < y) (hep : 0 < ep) (hch : 0 < ch) :
    x * (ep - 2 * ch) - ch * x * (x - 1) + ((y + 1) * (ep - 2 * ch) - ch * (y + 1) * (y + 1 - 1)) - ((x + 1) * (ep - 2 * ch) - ch * (x + 1) * (x + 1 - 1)) - (y * (ep - 2 * ch) - ch * y * (y - 1)) = 2 * ch * (x - y) := by
  ring

/-- For Treanor populations relative to N₀, the logarithms for levels x and y + 1, plus 2·bb·(x − y), add up to the logarithms for levels x + 1 and y. The term 2·bb·(x − y) is the energy released in the exchange divided by kT. -/
theorem treanor_exchange_balance_in_log_form (x y aa bb : ℝ) (hx : 0 < x) (hy : 0 < y) (haa : 0 < aa) (hbb : 0 < bb) :
    2 * bb * (x - y) + ((-aa) * x + bb * x * (x - 1)) + ((-aa) * (y + 1) + bb * (y + 1) * (y + 1 - 1)) = (-aa) * (x + 1) + bb * (x + 1) * (x + 1 - 1) + ((-aa) * y + bb * y * (y - 1)) := by
  ring

/-- For Morse levels, the Treanor exponent −z·E₁/kT₁ + (z·E₁ − Ez)/kT equals −z·E₁/kT₁ + ch·z(z − 1)/kT. -/
theorem treanor_exponent_forms_agree (z ep ch th th1 Ez Lsym : ℝ) (hz : 0 < z) (hep : 0 < ep) (hch : 0 < ch) (hth : 0 < th)
    (hth1 : 0 < th1) (eEz : Ez = z * (ep - 2 * ch) - ch * z * (z - 1))
    (eLsym : Lsym = (-z) * (ep - 2 * ch) / th1 + ch * z * (z - 1) / th) :
    (-z) * (ep - 2 * ch) / th1 + (z * (ep - 2 * ch) - Ez) / th = Lsym := by
  subst eLsym eEz
  ring

/-- The logarithm of the relative population equals bb·(z − vst)² − Dst, with vst = aa/(2·bb) + ½ and Dst = bb·vst². -/
theorem log_population_completed_square (z aa bb vst Dst lnR : ℝ) (hz : 0 < z) (haa : 0 < aa) (hbb : 0 < bb)
    (evst : vst = aa / (2 * bb) + 1 / 2) (eDst : Dst = bb * vst ^ 2)
    (elnR : lnR = (-aa) * z + bb * z * (z - 1)) :
    lnR = bb * (z - vst) ^ 2 - Dst := by
  subst elnR eDst evst
  field_simp
  ring

/-- The derivative of ln(N_z/N₀) with respect to the level number z is 2·bb·(z − vst). -/
theorem log_population_slope (z aa bb vst : ℝ) (hz : 0 < z) (haa : 0 < aa) (hbb : 0 < bb)
    (evst : vst = aa / (2 * bb) + 1 / 2) :
    deriv (fun z ↦ (-aa) * z + bb * z * (z - 1)) z = 2 * bb * (z - vst) := by
  subst evst
  have hder : HasDerivAt (fun z ↦ (-aa) * z + bb * z * (z - 1)) _ z :=
    ((hasDerivAt_id' _).const_mul (-aa)).fun_add (((hasDerivAt_id' _).const_mul bb).fun_mul ((hasDerivAt_id' _).sub_const 1))
  rw [hder.deriv]
  field_simp
  ring

/-- The position of the minimum, vsym = E₁·kT/(2·ch·kT₁) + ½, satisfies vsym − ½ = (T/T₁)·(ep/(2·ch) − 1). -/
theorem minimum_position_from_temperature_ratio (ep ch th th1 vsym : ℝ) (hep : 0 < ep) (hch : 0 < ch) (hth : 0 < th) (hth1 : 0 < th1)
    (evsym : vsym = (ep - 2 * ch) * th / (2 * ch * th1) + 1 / 2) :
    vsym - 1 / 2 = th / th1 * (ep / (2 * ch) - 1) := by
  subst evsym
  field_simp
  ring

/-- At fixed bb, the derivative of the depth bb·(aa/(2·bb) + ½)² with respect to aa is the position vst of the minimum. -/
theorem depth_derivative_in_aa (aa bb vst : ℝ) (haa : 0 < aa) (hbb : 0 < bb) (evst : vst = aa / (2 * bb) + 1 / 2) :
    deriv (fun aa ↦ bb * (aa / (2 * bb) + 1 / 2) ^ 2) aa = vst := by
  subst evst
  have hder : HasDerivAt (fun aa ↦ bb * (aa / (2 * bb) + 1 / 2) ^ 2) _ aa :=
    ((((hasDerivAt_id' _).div_const (2 * bb)).add_const (1 / 2)).fun_pow 2).const_mul bb
  rw [hder.deriv]
  grind

/-- At fixed aa, the derivative of the depth bb·(aa/(2·bb) + ½)² with respect to bb is −vst·(vst − 1). -/
theorem depth_derivative_in_bb (aa bb vst : ℝ) (haa : 0 < aa) (hbb : 0 < bb) (evst : vst = aa / (2 * bb) + 1 / 2) :
    deriv (fun bb ↦ bb * (aa / (2 * bb) + 1 / 2) ^ 2) bb = (-vst) * (vst - 1) := by
  subst evst
  have hder : HasDerivAt (fun bb ↦ bb * (aa / (2 * bb) + 1 / 2) ^ 2) _ bb :=
    (hasDerivAt_id' _).fun_mul ((((hasDerivAt_const _ aa).fun_div ((hasDerivAt_id' _).const_mul 2) (by positivity)).add_const (1 / 2)).fun_pow 2)
  rw [hder.deriv]
  grind

/-- At fixed T, ep and ch, kT₁ times the derivative of the minimum's position with respect to kT₁ is −(vsym − ½). -/
theorem minimum_position_response_to_vibrational_temperature (ep ch th th1 vsym : ℝ) (hep : 0 < ep) (hch : 0 < ch) (hth : 0 < th) (hth1 : 0 < th1)
    (evsym : vsym = (ep - 2 * ch) * th / (2 * ch * th1) + 1 / 2) :
    th1 * deriv (fun th1 ↦ (ep - 2 * ch) * th / (2 * ch * th1) + 1 / 2) th1 = -(vsym - 1 / 2) := by
  subst evsym
  have hder : HasDerivAt (fun th1 ↦ (ep - 2 * ch) * th / (2 * ch * th1) + 1 / 2) _ th1 :=
    ((hasDerivAt_const _ ((ep - 2 * ch) * th)).fun_div ((hasDerivAt_id' _).const_mul (2 * ch)) (by positivity)).add_const (1 / 2)
  rw [hder.deriv]
  field_simp
  ring

/-- At fixed T₁, ep and ch, kT times the derivative of the minimum's position with respect to kT is vsym − ½. -/
theorem minimum_position_response_to_gas_temperature (ep ch th th1 vsym : ℝ) (hep : 0 < ep) (hch : 0 < ch) (hth : 0 < th) (hth1 : 0 < th1)
    (evsym : vsym = (ep - 2 * ch) * th / (2 * ch * th1) + 1 / 2) :
    th * deriv (fun th ↦ (ep - 2 * ch) * th / (2 * ch * th1) + 1 / 2) th = vsym - 1 / 2 := by
  subst evsym
  have hder : HasDerivAt (fun th ↦ (ep - 2 * ch) * th / (2 * ch * th1) + 1 / 2) _ th :=
    (((hasDerivAt_id' _).const_mul (ep - 2 * ch)).div_const (2 * ch * th1)).add_const (1 / 2)
  rw [hder.deriv]
  ring

end TheTreanorDistributionOfMorseOscillators
